import Mathlib

/-!
# Fowler–Nordheim gate injection and the gate work function

Electrons tunnel from a memory cell's gate into its blocking dielectric through a triangular barrier (Fowler–Nordheim form, WKB, zero temperature, no image force).

Here ph is the barrier height φ; Fq is qE, elementary charge times blocking-layer field; mm is the tunnelling mass m; hb is ħ; Yd is the drive Y = qET, with T the whole stack's equivalent thickness of blocking dielectric; Kc is K = 4√(2m)·T/(3ħ); Sx is the tunnelling exponent S = 4√(2m)·φ^(3/2)/(3ħqE) = Kφ^(3/2)/Y.

The following are taken as given. Up to an additive constant, the current density obeys ln J = 2 ln Y − ln φ − S. The turning point lies at depth Tφ/Y. At fixed voltage and trapped charge, raising the gate work function by w adds w to both φ and Y.
-/

open Real

namespace FowlerNordheimGateInjectionAndThe

/-- The energy scale η₀, defined by 1/η₀ = ∂S/∂φ at fixed field, satisfies η₀² = (ħqE)²/(8mφ). -/
theorem tunnelling_energy_scale_squared (ph Fq mm hb : ℝ) (hph : 0 < ph) (hFq : 0 < Fq) (hmm : 0 < mm) (hhb : 0 < hb)
    (hne : (deriv (fun ph ↦ 4 * √(2 * mm) * (√ph) ^ 3 / (3 * hb * Fq)) ph) ^ 2 ≠ 0) :
    1 / (deriv (fun ph ↦ 4 * √(2 * mm) * (√ph) ^ 3 / (3 * hb * Fq)) ph) ^ 2 = (hb * Fq) ^ 2 / (8 * mm * ph) := by
  have hder : HasDerivAt (fun ph ↦ 4 * √(2 * mm) * (√ph) ^ 3 / (3 * hb * Fq)) _ ph :=
    ((((hasDerivAt_id' _).sqrt (by positivity)).fun_pow 3).const_mul (4 * √(2 * mm))).div_const (3 * hb * Fq)
  rw [hder.deriv]
  grind

/-- At fixed barrier height, the derivative of ln J with respect to the drive Y is (S + 2)/Y, where S = Kφ^(3/2)/Y. -/
theorem log_current_deriv_wrt_drive (ph Yd Kc : ℝ) (hph : 0 < ph) (hYd : 0 < Yd) (hKc : 0 < Kc) :
    deriv (fun Yd ↦ 2 * log Yd - log ph - Kc * (√ph) ^ 3 / Yd) Yd = (Kc * (√ph) ^ 3 / Yd + 2) / Yd := by
  have hder : HasDerivAt (fun Yd ↦ 2 * log Yd - log ph - Kc * (√ph) ^ 3 / Yd) _ Yd :=
    ((((hasDerivAt_id' _).log (by positivity)).const_mul 2).sub_const (log ph)).fun_sub ((hasDerivAt_const _ (Kc * (√ph) ^ 3)).fun_div (hasDerivAt_id' _) (by positivity))
  rw [hder.deriv]
  ring

/-- At fixed drive, the derivative of ln J with respect to the barrier height φ is −(3S + 2)/(2φ), where S = Kφ^(3/2)/Y. -/
theorem log_current_deriv_wrt_barrier_height (ph Yd Kc : ℝ) (hph : 0 < ph) (hYd : 0 < Yd) (hKc : 0 < Kc) :
    deriv (fun ph ↦ 2 * log Yd - log ph - Kc * (√ph) ^ 3 / Yd) ph = (-(3 * Kc * (√ph) ^ 3 / Yd + 2)) / (2 * ph) := by
  have hder : HasDerivAt (fun ph ↦ 2 * log Yd - log ph - Kc * (√ph) ^ 3 / Yd) _ ph :=
    (((hasDerivAt_id' _).log (by positivity)).const_sub (2 * log Yd)).fun_sub (((((hasDerivAt_id' _).sqrt (by positivity)).fun_pow 3).const_mul Kc).div_const Yd)
  rw [hder.deriv]
  grind

/-- For S > 0, the threshold ratio 2(S + 2)/(3S + 2), the value of Y/φ at which the two partial derivatives of ln J cancel, equals 2/3 + 8/(3(3S + 2)). -/
theorem threshold_ratio_eq_two_thirds_plus_correction (Sx : ℝ) (hSx : 0 < Sx) :
    2 * (Sx + 2) / (3 * Sx + 2) = 2 / 3 + 8 / (3 * (3 * Sx + 2)) := by
  field_simp
  ring

/-- Let φ and Y be the barrier height and drive before a work-function rise w > 0. The turning-point depth in units of T, (φ + w)/(Y + w), has derivative (Y − φ)/(Y + w)² with respect to w. -/
theorem relative_turning_point_deriv_wrt_work_function (w ph Yd : ℝ) (hw : 0 < w) (hph : 0 < ph) (hYd : 0 < Yd) :
    deriv (fun w ↦ (ph + w) / (Yd + w)) w = (Yd - ph) / (Yd + w) ^ 2 := by
  have hder : HasDerivAt (fun w ↦ (ph + w) / (Yd + w)) _ w :=
    ((hasDerivAt_id' _).const_add ph).fun_div ((hasDerivAt_id' _).const_add Yd) (by positivity)
  rw [hder.deriv]
  ring

end FowlerNordheimGateInjectionAndThe
